import Mathlib

/-!
# Two-step dissolution of PMMA: rate parameters and their sensitivity to the measured rates

An exposed PMMA film dissolves in a developer with solvent fraction D. The rate R is modelled by two steps in series, transport and chain release: R = D/[1/kD + 1/(kR xⁿ)], where x is the chain-scission conversion relative to a reference dose, and kD and kR are the rate coefficients of the two steps. Y1, Y2 and Y3 are the reciprocal rates 1/R at x = 1, 1/2 and 1/4, at the same temperature and D. As = 1/(D kD) is the transport term of 1/R, and Bs = 1/(D kR) is the release term at x = 1. Qs = (Y3 − Y2)/(Y2 − Y1) equals 2ⁿ in this model, so that its logarithm is n ln 2.
-/

open Real

namespace TwoStepDissolutionOfPmmaRate

/-- If the transport term is (Y1 Y3 − Y2²)/(Y3 − 2 Y2 + Y1) and the release term at x = 1 is the remainder of Y1, then this release term equals (Y2 − Y1)/(Qs − 1). -/
theorem release_term_from_reciprocal_rates (Y1 Y2 Y3 As Bs Qs : ℝ) (hY1 : 0 < Y1) (hY2 : 0 < Y2) (hY3 : 0 < Y3)
    (hne : Y3 - 2 * Y2 + Y1 ≠ 0) (hne1 : Y2 - Y1 ≠ 0) (hne2 : Qs - 1 ≠ 0)
    (eAs : As = (Y1 * Y3 - Y2 ^ 2) / (Y3 - 2 * Y2 + Y1)) (eBs : Bs = Y1 - As)
    (eQs : Qs = (Y3 - Y2) / (Y2 - Y1)) :
    Bs = (Y2 - Y1) / (Qs - 1) := by
  subst eQs eBs eAs
  grind

/-- The derivative of n ln 2, written as ln[(Y3 − Y2)/(Y2 − Y1)], with respect to Y2, multiplied by −Y2, is Y2/(Y3 − Y2) + Y2/(Y2 − Y1). This is the first-order change of n ln 2 per relative change of the rate at x = 1/2. -/
theorem log_ratio_sensitivity_to_rate_at_half_conversion (Y1 Y2 Y3 : ℝ) (hY1 : 0 < Y1) (hY2 : 0 < Y2) (hY3 : 0 < Y3) (hne : Y2 - Y1 ≠ 0)
    (hne1 : Y3 - Y2 ≠ 0) :
    (-Y2) * deriv (fun Y2 ↦ log ((Y3 - Y2) / (Y2 - Y1))) Y2 = Y2 / (Y3 - Y2) + Y2 / (Y2 - Y1) := by
  have hder : HasDerivAt (fun Y2 ↦ log ((Y3 - Y2) / (Y2 - Y1))) _ Y2 :=
    (((hasDerivAt_id' _).const_sub Y3).fun_div ((hasDerivAt_id' _).sub_const Y1) hne).log (by positivity)
  rw [hder.deriv]
  field_simp
  ring

/-- The first-order change of n ln 2, written as ln[(Y3 − Y2)/(Y2 − Y1)], per relative change of the rate at x = 1/4 is −Y3/(Y3 − Y2). -/
theorem log_ratio_sensitivity_to_rate_at_quarter_conversion (Y1 Y2 Y3 : ℝ) (hY1 : 0 < Y1) (hY2 : 0 < Y2) (hY3 : 0 < Y3) (hne : Y2 - Y1 ≠ 0)
    (hne1 : Y3 - Y2 ≠ 0) :
    (-Y3) * deriv (fun Y3 ↦ log ((Y3 - Y2) / (Y2 - Y1))) Y3 = (-Y3) / (Y3 - Y2) := by
  have hder : HasDerivAt (fun Y3 ↦ log ((Y3 - Y2) / (Y2 - Y1))) _ Y3 :=
    (((hasDerivAt_id' _).sub_const Y2).div_const (Y2 - Y1)).log (by positivity)
  rw [hder.deriv]
  field_simp

end TwoStepDissolutionOfPmmaRate
